import Mathlib

/-!
# Charged harmonic oscillator in a uniform electric field

A nonrelativistic particle of mass ms and charge qs moves along the x axis, bound harmonically with angular frequency ws. A static, uniform electric field Fs points along +x; its potential vanishes at x = 0. The potential energy at position x is Vs = ms·ws²·x²/2 − qs·Fs·x.

The length xs = qs·Fs/(ms·ws²) is the displacement of the equilibrium position, and Ds = qs²·Fs²/(2·ms·ws²) is the energy by which the field lowers the bottom of the well. With hs the reduced Planck constant ħ, bs = √(hs/(ms·ws)) is the oscillator length. In ladder operators the Hamiltonian is hs·ws·(a†a + 1/2 − λ(a† + a)), with dimensionless coupling λ. Every eigenstate has mean dipole moment qs·xs. These last two facts are taken as given here.

The theorems assume that ms, ws, qs, Fs, hs and x, where they occur, are positive.
-/

open Real

namespace ChargedHarmonicOscillatorInAUniform

/-- At a position x > 0, the derivative of the potential energy with respect to x is ms·ws²·(x − xs). -/
theorem potential_slope_proportional_to_offset_from_equilibrium (x ms ws qs Fs xs : ℝ) (hx : 0 < x) (hms : 0 < ms) (hws : 0 < ws) (hqs : 0 < qs)
    (hFs : 0 < Fs) (exs : xs = qs * Fs / (ms * ws ^ 2)) :
    deriv (fun x ↦ ms * ws ^ 2 * x ^ 2 / 2 - qs * Fs * x) x = ms * ws ^ 2 * (x - xs) := by
  subst exs
  have hder : HasDerivAt (fun x ↦ ms * ws ^ 2 * x ^ 2 / 2 - qs * Fs * x) _ x :=
    ((((hasDerivAt_id' _).fun_pow 2).const_mul (ms * ws ^ 2)).div_const 2).fun_sub ((hasDerivAt_id' _).const_mul (qs * Fs))
  rw [hder.deriv]
  field_simp
  ring

/-- At the displaced equilibrium position xs, the potential energy equals −Ds. -/
theorem potential_at_displaced_equilibrium (ms ws qs Fs Ds xs : ℝ) (hms : 0 < ms) (hws : 0 < ws) (hqs : 0 < qs) (hFs : 0 < Fs)
    (eDs : Ds = qs ^ 2 * Fs ^ 2 / (2 * ms * ws ^ 2)) (exs : xs = qs * Fs / (ms * ws ^ 2)) :
    ms * ws ^ 2 * xs ^ 2 / 2 - qs * Fs * xs = -Ds := by
  subst exs eDs
  field_simp
  ring

/-- At a position x > 0, the potential energy Vs equals that of a harmonic well of the same frequency, centred at xs and lowered by Ds. -/
theorem potential_eq_shifted_parabola (x ms ws qs Fs Ds Vs xs : ℝ) (hx : 0 < x) (hms : 0 < ms) (hws : 0 < ws) (hqs : 0 < qs)
    (hFs : 0 < Fs) (eDs : Ds = qs ^ 2 * Fs ^ 2 / (2 * ms * ws ^ 2))
    (eVs : Vs = ms * ws ^ 2 * x ^ 2 / 2 - qs * Fs * x) (exs : xs = qs * Fs / (ms * ws ^ 2)) :
    Vs = ms * ws ^ 2 * (x - xs) ^ 2 / 2 - Ds := by
  subst exs eVs eDs
  field_simp
  ring

/-- The derivative of the dipole moment qs·xs = qs²·Fs/(ms·ws²) with respect to the field Fs, that is, the polarisability, equals qs²/(ms·ws²). -/
theorem dipole_moment_field_derivative (ms ws qs Fs : ℝ) (hms : 0 < ms) (hws : 0 < ws) (hqs : 0 < qs) (hFs : 0 < Fs) :
    deriv (fun Fs ↦ qs * (qs * Fs / (ms * ws ^ 2))) Fs = qs ^ 2 / (ms * ws ^ 2) := by
  have hder : HasDerivAt (fun Fs ↦ qs * (qs * Fs / (ms * ws ^ 2))) _ Fs :=
    (((hasDerivAt_id' _).const_mul qs).div_const (ms * ws ^ 2)).const_mul qs
  rw [hder.deriv]
  ring

/-- The dimensionless coupling λ = qs·Fs·bs/(√2·hs·ws) equals the displacement xs divided by √2 times the oscillator length bs. -/
theorem coupling_eq_displacement_over_sqrt_two_oscillator_length (ms ws qs Fs hs bs xs : ℝ) (hms : 0 < ms) (hws : 0 < ws) (hqs : 0 < qs) (hFs : 0 < Fs)
    (hhs : 0 < hs) (ebs : bs = √(hs / (ms * ws))) (exs : xs = qs * Fs / (ms * ws ^ 2)) :
    qs * Fs * bs / (√2 * hs * ws) = xs / (√2 * bs) := by
  subst exs ebs
  grind

end ChargedHarmonicOscillatorInAUniform
